import Mathlib

/-!
# High-frequency shot noise of a long p⁺n diffusion diode

In a long p⁺n diode at temperature T, with low injection, an ideal depletion layer and no series resistance, holes diffuse and recombine independently with lifetime τ. Here x is the voltage, sg = kT/q (q the elementary charge, k Boltzmann's constant), Ja the saturation current I₀, and Jb the mean current I = I₀(exp(qV/kT) − 1), taken positive. At angular frequency ω, put a = Re √(1 + iωτ); the conductance is g = a·g₀, with g₀ = q(I + I₀)/kT. The symbol av is a, except in the diffusion-share theorem, where it is a − 1.

The one-sided short-circuit current noise spectrum S_I is the sum of two uncorrelated parts, taken as given: S_D = 4q(2a² − 1)(I₀/(2a) + I/(2a + 1)) from diffusion and S_R = 2q(I₀/a + I/(2a + 1)) from generation and recombination. The noise temperature Tₙ is defined by S_I = 4kTₙg.
-/

open Real

namespace HighFrequencyShotNoiseOfA

/-- Under forward bias, the derivative of the diode current I = I₀(exp(qV/kT) − 1) with respect to the voltage is (I + I₀)/(kT/q), which is g₀. -/
theorem diode_current_slope_eq_zero_frequency_conductance (x sg Ja : ℝ) (hx : 0 < x) (hsg : 0 < sg) (hJa : 0 < Ja) :
    deriv (fun x ↦ Ja * (exp (x / sg) - 1)) x = (Ja * (exp (x / sg) - 1) + Ja) / sg := by
  have hder : HasDerivAt (fun x ↦ Ja * (exp (x / sg) - 1)) _ x :=
    (((hasDerivAt_id' _).div_const sg).exp.sub_const 1).const_mul Ja
  rw [hder.deriv]
  ring

/-- The diffusion part S_D/q and the generation–recombination part S_R/q add up to 4a(I + I₀) − 2I, which is (4kTg − 2qI)/q. -/
theorem sum_of_diffusion_and_recombination_noise (av Ja Jb : ℝ) (hav : 0 < av) (hJa : 0 < Ja) (hJb : 0 < Jb) :
    4 * (2 * av ^ 2 - 1) * (Ja / (2 * av) + Jb / (2 * av + 1)) + 2 * (Ja / av + Jb / (2 * av + 1)) = 4 * av * (Jb + Ja) - 2 * Jb := by
  field_simp
  ring

/-- The spectrum S_I/q = 4a(I + I₀) − 2I equals the sum of the two shot-noise terms 2(I + I₀) and 2I₀ and the frequency-dependent term 4(I + I₀)(a − 1). -/
theorem noise_spectrum_splits_into_three_terms (av Ja Jb : ℝ) (hav : 0 < av) (hJa : 0 < Ja) (hJb : 0 < Jb) :
    4 * av * (Jb + Ja) - 2 * Jb = 2 * (Jb + Ja) + 2 * Ja + 4 * (Jb + Ja) * (av - 1) := by
  ring

/-- With the terms in I₀ dropped and a = 1 + av > 1, the ratio of S_D/(qI) = 4(2a² − 1)/(2a + 1) to S_I/(qI) = 4a − 2 is 1 − 1/(4a² − 1). -/
theorem diffusion_share_of_noise_neglecting_saturation_current (av : ℝ) (hav : 0 < av) (hne : 4 * (1 + av) - 2 ≠ 0) (hne1 : 4 * (1 + av) ^ 2 - 1 ≠ 0) :
    4 * (2 * (1 + av) ^ 2 - 1) / (2 * (1 + av) + 1) / (4 * (1 + av) - 2) = 1 - 1 / (4 * (1 + av) ^ 2 - 1) := by
  field_simp
  ring

/-- Under forward bias, the ratio Tₙ/T = S_I/(4kTg), written as (4a(I + I₀) − 2I)/(4a(I + I₀)), equals 1 − I/(2a(I + I₀)). -/
theorem noise_temperature_ratio_under_forward_bias (av Ja Jb : ℝ) (hav : 0 < av) (hJa : 0 < Ja) (hJb : 0 < Jb) :
    (4 * av * (Jb + Ja) - 2 * Jb) / (4 * av * (Jb + Ja)) = 1 - Jb / (2 * av * (Jb + Ja)) := by
  field_simp
  ring

end HighFrequencyShotNoiseOfA
